import Mathlib

/-!
# Rayleigh pitches of the first transmitted orders of a grating

A plane wave of vacuum wavelength w arrives from air at angle θ on a grating of pitch p, in the plane perpendicular to its lines. Incidence is oblique: s = sin θ > 0. The lossless exit medium has refractive index nn, with nn > s physically. Periodicity and the Helmholtz equation give transmitted order m the squared longitudinal wavenumber γₘ² = nn² − (s + m·w/p)², with γₘ in units of 2π/w; this expression is taken as given. The order propagates for γₘ² > 0 and decays for γₘ² < 0. For m = ±1, γₘ² vanishes at the Rayleigh pitches p₊ = w/(nn − s) and p₋ = w/(nn + s). The variable d is the relative distance from the Rayleigh pitch concerned: p = p±·(1 + d), so w/p = (nn ∓ s)/(1 + d).
-/

open Real

namespace RayleighPitchesOfTheFirstTransmitted

/-- For nn ≠ s, the squared normalised longitudinal wavenumber of order +1 factors as (nn − s)·(p − p₊)/p·(nn + s + w/p), where p₊ = w/(nn − s) is its Rayleigh pitch. -/
theorem plus_first_order_wavenumber_sq_factorization (nn s w p : ℝ) (hnn : 0 < nn) (hs : 0 < s) (hw : 0 < w) (hp : 0 < p) (hne : nn - s ≠ 0) :
    nn ^ 2 - (s + w / p) ^ 2 = (nn - s) * (p - w / (nn - s)) / p * (nn + s + w / p) := by
  field_simp
  ring

/-- At the Rayleigh pitch p₊ (d = 0), the derivative of the squared normalised longitudinal wavenumber of order +1 with respect to d = (p − p₊)/p₊ is 2·nn·(nn − s). -/
theorem plus_first_order_wavenumber_sq_slope_at_rayleigh_pitch (nn s : ℝ) (hnn : 0 < nn) (hs : 0 < s) :
    deriv (fun d ↦ nn ^ 2 - (s + (nn - s) / (1 + d)) ^ 2) 0 = 2 * nn * (nn - s) := by
  have hder : HasDerivAt (fun d ↦ nn ^ 2 - (s + (nn - s) / (1 + d)) ^ 2) _ 0 :=
    ((((hasDerivAt_const _ (nn - s)).fun_div ((hasDerivAt_id' _).const_add 1) (by positivity)).const_add s).fun_pow 2).const_sub (nn ^ 2)
  rw [hder.deriv]
  ring

/-- At the Rayleigh pitch p₋ (d = 0), the derivative of the squared normalised longitudinal wavenumber of order −1 with respect to d = (p − p₋)/p₋ is 2·nn·(nn + s). -/
theorem minus_first_order_wavenumber_sq_slope_at_rayleigh_pitch (nn s : ℝ) (hnn : 0 < nn) (hs : 0 < s) :
    deriv (fun d ↦ nn ^ 2 - (s - (nn + s) / (1 + d)) ^ 2) 0 = 2 * nn * (nn + s) := by
  have hder : HasDerivAt (fun d ↦ nn ^ 2 - (s - (nn + s) / (1 + d)) ^ 2) _ 0 :=
    ((((hasDerivAt_const _ (nn + s)).fun_div ((hasDerivAt_id' _).const_add 1) (by positivity)).const_sub s).fun_pow 2).const_sub (nn ^ 2)
  rw [hder.deriv]
  ring

end RayleighPitchesOfTheFirstTransmitted
